import Mathlib

/-!
# Parallel g factor, perpendicular hyperfine coupling and line weights of a V_K centre

A V_K centre is a hole shared equally by two halide ions, forming an axial molecular ion X₂⁻. The model uses one p shell per atom, neglects overlap, and treats magnetic and hyperfine terms to first order within the ground doublet.

x = ζ/Δ, where ζ is the atomic spin–orbit constant and Δ > 0 is the energy of the electron orbital σ_u minus that of the electron orbital π_u. The doublet has amplitude cos θ for a σ_u hole and sin θ for a π_u hole, with θ = ½ arctan(√2 x/(1 + x/2)). G is the free-electron g factor. For a pure σ_u hole, p is the contact coupling to one nucleus, and the dipolar tensor is (−q, −q, 2q), with 2q along the molecular axis.

For a nucleus of spin 5/2, the power t^(m + 5/2) marks the state with spin projection m.
-/

open Real

namespace ParallelGFactorPerpendicularHyperfineCoupling

/-- The g factor of the ground doublet parallel to the molecular axis, as a function of x = ζ/Δ, has zero derivative at x = 0. -/
theorem parallel_g_factor_deriv_zero_at_zero_spin_orbit (G : ℝ) (hG : 0 < G) :
    deriv (fun x ↦ G - 2 * (G - 1) * (sin (arctan (√2 * x / (1 + x / 2)) / 2)) ^ 2) 0 = 0 := by
  have hder : HasDerivAt (fun x ↦ G - 2 * (G - 1) * (sin (arctan (√2 * x / (1 + x / 2)) / 2)) ^ 2) _ 0 :=
    ((((((hasDerivAt_id' _).const_mul (√2)).fun_div (((hasDerivAt_id' _).div_const 2).const_add 1) (by positivity)).arctan.div_const 2).sin.fun_pow 2).const_mul (2 * (G - 1))).const_sub G
  rw [hder.deriv]
  norm_num

/-- At x = 0, the formula for the hyperfine coupling of the ground doublet perpendicular to the molecular axis gives p − q. -/
theorem perpendicular_hyperfine_at_zero_spin_orbit (G p q : ℝ) (hG : 0 < G) (hp : 0 < p) (hq : 0 < q) :
    p * (cos (arctan (√2 * 0 / (1 + 0 / 2)) / 2)) ^ 2 + q * (2 * (cos (arctan (√2 * 0 / (1 + 0 / 2)) / 2)) ^ 2 - 3 + (3 / √2 + 10 * √2 / G) * cos (arctan (√2 * 0 / (1 + 0 / 2)) / 2) * sin (arctan (√2 * 0 / (1 + 0 / 2)) / 2)) = p - q := by
  simp
  ring

/-- The square of the state sum of one spin-5/2 nucleus has the coefficients 1, 2, 3, 4, 5, 6, 5, 4, 3, 2, 1. These count the states of two such nuclei for each total spin projection from −5 to 5. -/
theorem line_weights_two_spin_five_halves_nuclei (t : ℝ) (ht : 0 < t) :
    (1 + t + t ^ 2 + t ^ 3 + t ^ 4 + t ^ 5) ^ 2 = 1 + 2 * t + 3 * t ^ 2 + 4 * t ^ 3 + 5 * t ^ 4 + 6 * t ^ 5 + 5 * t ^ 6 + 4 * t ^ 7 + 3 * t ^ 8 + 2 * t ^ 9 + t ^ 10 := by
  ring

end ParallelGFactorPerpendicularHyperfineCoupling
